import Mathlib

/-!
# Hydrogen removal from a GaN:Mg film: early activation and the diffusion correction

A Mg-doped GaN film (thickness L, acceptor density N_A, initially one hydrogen atom per acceptor) is annealed for time t. Bound and free hydrogen concentrations c and h obey h(N_A−c) = K_d·c. Free hydrogen diffuses with coefficient D and leaves one face with flux k_s·h². Set κ = K_d/N_A, assumed small, and τ = k_s·K_d²·t/(L·N_A).

In a uniform film with small activated fraction a = 1−c/N_A, approximately τ = a³/3 + κa − (4/3)κ^(3/2). The symbol y is defined by a = √κ·(1+y), so that τ/κ^(3/2) = ((1+y)³−1)/3 + y.

The symbol b is k_s·K_d·L/D, and w is the film average of h/K_d. For small b the profile is parabolic, and its surface value w_s obeys w = w_s + b·w_s²/3. The surface loss relative to a uniform film with the same w is then (w_s/w)² = (2/(1+√(1+4bw/3)))².
-/

open Real

namespace HydrogenRemovalFromAGanMg

/-- For a positive relative excess y of the activated fraction over √κ, the scaled anneal time ((1+y)³−1)/3 + y equals 2y + y² + y³/3. -/
theorem early_scaled_time_as_cubic_in_activation_excess (y : ℝ) (hy : 0 < y) :
    ((1 + y) ^ 3 - 1) / 3 + y = 2 * y + y ^ 2 + y ^ 3 / 3 := by
  ring

/-- At fixed mean scaled free hydrogen concentration w > 0, the surface loss factor (2/(1+√(1+4bw/3)))² has derivative −2w/3 with respect to b at b = 0. -/
theorem surface_loss_factor_slope_at_uniform_limit (w : ℝ) (hw : 0 < w) (hne : 1 + √(1 + 4 * 0 * w / 3) ≠ 0) :
    deriv (fun b ↦ (2 / (1 + √(1 + 4 * b * w / 3))) ^ 2) 0 = (-2) * w / 3 := by
  have hder : HasDerivAt (fun b ↦ (2 / (1 + √(1 + 4 * b * w / 3))) ^ 2) _ 0 :=
    ((hasDerivAt_const _ 2).fun_div (((((((hasDerivAt_id' _).const_mul 4).mul_const w).div_const 3).const_add 1).sqrt (by positivity)).const_add 1) (by positivity)).fun_pow 2
  rw [hder.deriv]
  simp
  ring

end HydrogenRemovalFromAGanMg
